import Mathlib

/-!
# Rim stress and cracking pressure of an oxide disc pressurised from below

A linearly elastic oxide disc (radius a, thickness t, Young's modulus Ey, Poisson's ratio nu, bending stiffness Dp, fracture stress sf), clamped over a tin grain, is pushed up by uniform pressure p; r is radial position, z height above the midplane; tension is positive. Thin-plate theory gives radial and hoop moments Mr, Mt, rim stress s0 and cracking pressure pcs.

The three-dimensional treatment applies Betti's theorem with an auxiliary field of strain e0 and curvature kap; eta = nu/(1−nu). Msol and Nsol are the rim's radial moment and force per length; s3d is the radial stress's linear-in-z part at the rim's lower face. T1 = (4/t²)∫zσ_rz dz and T2 = (6/t³)∫(t²/4−z²)σ_rz dz are mean rim shears; x bounds |T1|/s0 and |T2|/s0.

Replacing the clamp by a rotational spring of stiffness ks per length gives rim rotation phs; chis = (1+nu)Dp/(ks·a).
-/

open Real

namespace RimStressAndCrackingPressureOf

/-- The radial and hoop moments of the clamped plate satisfy the moment balance dMr/dr + (Mr − Mt)/r = −p·r/2, whose right side is the shear force per unit length. -/
theorem clamped_plate_moments_satisfy_moment_balance (r a p nu Mr Mt : ℝ) (hr : 0 < r) (ha : 0 < a) (hp : 0 < p) (hnu : 0 < nu)
    (eMr : Mr = p * ((1 + nu) * a ^ 2 - (3 + nu) * r ^ 2) / 16)
    (eMt : Mt = p * ((1 + nu) * a ^ 2 - (1 + 3 * nu) * r ^ 2) / 16) :
    deriv (fun r ↦ p * ((1 + nu) * a ^ 2 - (3 + nu) * r ^ 2) / 16) r + (Mr - Mt) / r = (-p) * r / 2 := by
  subst eMt eMr
  have hder : HasDerivAt (fun r ↦ p * ((1 + nu) * a ^ 2 - (3 + nu) * r ^ 2) / 16) _ r :=
    (((((hasDerivAt_id' _).fun_pow 2).const_mul (3 + nu)).const_sub ((1 + nu) * a ^ 2)).const_mul p).div_const 16
  rw [hder.deriv]
  field_simp
  ring

/-- The bending stress 6·Mr/t² on the upper face at the centre of the clamped plate equals (1 + nu)/2 times the rim stress s0. -/
theorem centre_stress_of_clamped_plate (a t p nu s0 : ℝ) (ha : 0 < a) (ht : 0 < t) (hp : 0 < p) (hnu : 0 < nu)
    (es0 : s0 = 3 * p * a ^ 2 / (4 * t ^ 2)) :
    6 * (p * ((1 + nu) * a ^ 2 - (3 + nu) * 0 ^ 2) / 16) / t ^ 2 = (1 + nu) * s0 / 2 := by
  subst es0
  ring

/-- At the pressure pcs = (4/3)·sf·(t/a)², the thin-plate deflection at the centre equals (1 − nu²)·sf·a²/(4·Ey·t). -/
theorem central_rise_at_cracking_pressure (a t Ey sf nu pcs : ℝ) (ha : 0 < a) (ht : 0 < t) (hEy : 0 < Ey) (hsf : 0 < sf)
    (hnu : 0 < nu) (hne : 64 * (Ey * t ^ 3 / (12 * (1 - nu ^ 2))) ≠ 0)
    (hne1 : 12 * (1 - nu ^ 2) ≠ 0) (epcs : pcs = 4 * sf * (t / a) ^ 2 / 3) :
    pcs * a ^ 4 / (64 * (Ey * t ^ 3 / (12 * (1 - nu ^ 2)))) * (1 - 0 ^ 2 / a ^ 2) ^ 2 = (1 - nu ^ 2) * sf * a ^ 2 / (4 * Ey * t) := by
  subst epcs
  field_simp
  ring

/-- The z-derivative of the auxiliary radial displacement is minus the r-derivative of the auxiliary vertical displacement, so the shear strain of this field vanishes. -/
theorem auxiliary_field_has_no_shear_strain (r a t kap e0 z nu : ℝ) (hr : 0 < r) (ha : 0 < a) (ht : 0 < t) (hkap : 0 < kap)
    (he0 : 0 < e0) (hnu : 0 < nu) (hne : 1 - nu ≠ 0) :
    deriv (fun z ↦ (e0 + kap * z) * r) z = -deriv (fun r ↦ kap * (a ^ 2 - r ^ 2) / 2 + nu / (1 - nu) * kap * (t ^ 2 / 4 - z ^ 2) - 2 * (nu / (1 - nu)) * e0 * z) r := by
  have hder1 : HasDerivAt (fun z ↦ (e0 + kap * z) * r) _ z :=
    (((hasDerivAt_id' _).const_mul kap).const_add e0).mul_const r
  have hder2 : HasDerivAt (fun r ↦ kap * (a ^ 2 - r ^ 2) / 2 + nu / (1 - nu) * kap * (t ^ 2 / 4 - z ^ 2) - 2 * (nu / (1 - nu)) * e0 * z) _ r :=
    ((((((hasDerivAt_id' _).fun_pow 2).const_sub (a ^ 2)).const_mul kap).div_const 2).add_const (nu / (1 - nu) * kap * (t ^ 2 / 4 - z ^ 2))).sub_const (2 * (nu / (1 - nu)) * e0 * z)
  rw [hder1.deriv, hder2.deriv]
  ring

/-- With the given rim moment Msol and rim force Nsol, the expression for the work of the rim tractions on the auxiliary displacement is minus that for the work of the pressure, for any positive e0 and kap. -/
theorem rim_work_cancels_pressure_work (a t p kap e0 T1 T2 nu eta Msol Nsol : ℝ) (ha : 0 < a) (ht : 0 < t) (hp : 0 < p)
    (hkap : 0 < kap) (he0 : 0 < e0) (hnu : 0 < nu) (hne : 1 - nu ≠ 0)
    (eeta : eta = nu / (1 - nu))
    (eMsol : Msol = (-p) * a ^ 2 / 8 - eta * t ^ 3 * T2 / (6 * a))
    (eNsol : Nsol = (-eta) * p * t / 2 + eta * t ^ 2 * T1 / (2 * a)) :
    2 * π * a ^ 2 * (e0 * Nsol + kap * Msol) + π * eta * kap * a * t ^ 3 * T2 / 3 - π * eta * e0 * a * t ^ 2 * T1 = -(π * kap * p * a ^ 4 / 4 + π * eta * e0 * p * a ^ 2 * t) := by
  subst eNsol eMsol eeta
  field_simp
  ring

/-- The linear part of the radial stress on the lower face at the rim, Nsol/t − 6·Msol/t², equals the thin-plate value s0 plus the correction eta·[(t/a)(T2 + T1/2) − p/2]. -/
theorem rim_stress_from_rim_force_and_moment (a t p T1 T2 nu eta Msol Nsol s0 s3d : ℝ) (ha : 0 < a) (ht : 0 < t) (hp : 0 < p)
    (hnu : 0 < nu) (hne : 1 - nu ≠ 0) (eeta : eta = nu / (1 - nu))
    (eMsol : Msol = (-p) * a ^ 2 / 8 - eta * t ^ 3 * T2 / (6 * a))
    (eNsol : Nsol = (-eta) * p * t / 2 + eta * t ^ 2 * T1 / (2 * a))
    (es0 : s0 = 3 * p * a ^ 2 / (4 * t ^ 2))
    (es3d : s3d = s0 + eta * (t / a * (T2 + T1 / 2) - p / 2)) :
    Nsol / t - 6 * Msol / t ^ 2 = s3d := by
  subst es3d es0 eNsol eMsol eeta
  field_simp
  ring

/-- When both mean rim shears equal −x·s0, the three-dimensional rim stress falls below s0 by the fraction eta·[(3x/2)(t/a) + (2/3)(t/a)²]. -/
theorem relative_rim_stress_deficit_at_extreme_shear (a t p x nu eta s0 : ℝ) (ha : 0 < a) (ht : 0 < t) (hp : 0 < p) (hx : 0 < x)
    (hnu : 0 < nu) (hne : 1 - nu ≠ 0) (eeta : eta = nu / (1 - nu))
    (es0 : s0 = 3 * p * a ^ 2 / (4 * t ^ 2)) :
    1 - (3 * p * a ^ 2 / (4 * t ^ 2) + nu / (1 - nu) * (t / a * ((-x) * s0 + (-x) * s0 / 2) - p / 2)) / s0 = eta * (3 * x * t / (2 * a) + 2 * (t / a) ^ 2 / 3) := by
  subst es0 eeta
  field_simp
  ring

/-- For a thin plate whose rim turns against the spring by phs = −p·a²/(8·ks·(1 + chis)), shifting the moment by −(1 + nu)·Dp·phs/a, the stress on the upper face at the centre is s0·[(1 + nu)/2 + chis/(1 + chis)]. -/
theorem centre_stress_with_spring_supported_rim (a t p Ey ks nu Dp chis phs s0 : ℝ) (ha : 0 < a) (ht : 0 < t) (hp : 0 < p) (hEy : 0 < Ey)
    (hks : 0 < ks) (hnu : 0 < nu) (hne : 12 * (1 - nu ^ 2) ≠ 0)
    (hne1 : 8 * ks * (1 + chis) ≠ 0) (hne2 : 1 + chis ≠ 0)
    (eDp : Dp = Ey * t ^ 3 / (12 * (1 - nu ^ 2))) (echis : chis = (1 + nu) * Dp / (ks * a))
    (ephs : phs = (-p) * a ^ 2 / (8 * ks * (1 + chis)))
    (es0 : s0 = 3 * p * a ^ 2 / (4 * t ^ 2)) :
    6 * (p * ((1 + nu) * a ^ 2 - (3 + nu) * 0 ^ 2) / 16 - (1 + nu) * Dp * phs / a) / t ^ 2 = s0 * ((1 + nu) / 2 + chis / (1 + chis)) := by
  subst es0 ephs echis eDp
  field_simp
  ring

/-- At chis = (1 − nu)/(3 + nu), the rim tension 1/(1 + chis) of the spring-supported plate equals its centre tension (1 + nu)/2 + chis/(1 + chis), both in units of s0. -/
theorem rim_and_centre_stresses_equal_at_critical_compliance (nu : ℝ) (hnu : 0 < nu) (hne : 1 + (1 - nu) / (3 + nu) ≠ 0) :
    1 / (1 + (1 - nu) / (3 + nu)) = (1 + nu) / 2 + (1 - nu) / (3 + nu) / (1 + (1 - nu) / (3 + nu)) := by
  field_simp
  ring

end RimStressAndCrackingPressureOf
